import Mathlib

/-!
# Stern–Gerlach coefficients of a relativistic electron in a standing wave

A particle (charge q, mass m, magnetic anomaly an = g/2 − 1, Lorentz factor gg) obeys the Derbenev–Kondratenko Hamiltonian, to first order in spin s. The magnetic Stern–Gerlach force is (q/m)C∇(s·B), with C = C_L = (1 + an)/gg for spin parallel to the momentum and C = C_T = an + 1/gg for perpendicular spin. The electric spin energy carries the coefficient D = an + 1/(gg + 1).

A standing wave (amplitude E₀, frequency ω = ck, zero scalar potential) has vector potential A_x = −xi cos z sin t in units of mc/e. Here xi = eE₀/(mcω), z is k times the axial coordinate, and t is ω times time. For electrons travelling in the plane z = 0 with spin along y, the spin-induced axial displacement is proportional to C − D, to first order in xi.
-/

open Real

namespace SternGerlachCoefficientsOfARelativistic

/-- For gg > 0, the transverse and longitudinal force coefficients satisfy C_T (1 + an) = (1 + an·gg) C_L. -/
theorem transverse_longitudinal_coefficient_relation (an gg : ℝ) (hgg : 0 < gg) :
    (an + 1 / gg) * (1 + an) = (1 + an * gg) * (1 + an) / gg := by
  field_simp
  ring

/-- Minus the derivative of the vector potential with respect to t, which is the electric field E_x in units of mcω/e, equals xi cos z cos t. -/
theorem standing_wave_electric_field (z t xi : ℝ) :
    -deriv (fun t ↦ (-xi) * cos z * sin t) t = xi * cos z * cos t := by
  have hder : HasDerivAt (fun t ↦ (-xi) * cos z * sin t) _ t :=
    (hasDerivAt_id' _).sin.const_mul ((-xi) * cos z)
  rw [hder.deriv]
  ring

/-- The derivative of the vector potential with respect to z, which is the magnetic field B_y in units of mω/e, equals xi sin z sin t. -/
theorem standing_wave_magnetic_field (z t xi : ℝ) :
    deriv (fun z ↦ (-xi) * cos z * sin t) z = xi * sin z * sin t := by
  have hder : HasDerivAt (fun z ↦ (-xi) * cos z * sin t) _ z :=
    ((hasDerivAt_id' _).cos.const_mul (-xi)).mul_const (sin t)
  rw [hder.deriv]
  ring

/-- For gg > 0, the displacement coefficient C_T − D for transverse spin equals 1/(gg(gg + 1)), independent of the anomaly. -/
theorem anomaly_cancels_in_transverse_displacement_coefficient (an gg : ℝ) (hgg : 0 < gg) :
    an + 1 / gg - (an + 1 / (gg + 1)) = 1 / (gg * (gg + 1)) := by
  field_simp
  ring

/-- For gg > 0, the displacement coefficient C_L − D for longitudinal spin equals (1 − an(gg² − 1))/(gg(gg + 1)). -/
theorem longitudinal_displacement_coefficient (an gg : ℝ) (hgg : 0 < gg) :
    (1 + an) / gg - (an + 1 / (gg + 1)) = (1 - an * (gg ^ 2 - 1)) / (gg * (gg + 1)) := by
  field_simp
  ring

end SternGerlachCoefficientsOfARelativistic
